import Mathlib

/-!
# Coupling-constant scaling and the correlation energy of the electron gas

Consider a uniform unpolarized electron gas at zero temperature, in atomic units: volume vol, Wigner–Seitz radius r, Fermi wave number kk = 1/(αr), α = (4/(9π))^(1/3), density n = kk³/(3π²). The Hamiltonian is T+lam·W, where W contains the Coulomb interaction v(q) = 4π/q². Multiplying lengths by lam gives lam² times a full-strength Hamiltonian, which has excitation energy om. At wave number q and imaginary frequency iu, z = q/(2kk) and w = u/(q·kk); s is an electron's momentum along q divided by kk, and t = s+z. The free response is χ₀ = −kk·g(z,w)/π², with Lindhard function g. We write −vχ₀ = b·r, so b = αg/(πz²); in the last theorem alone, b = 1/(π·kk). In the random-phase approximation (RPA), eint and uint are the integrands over z and w of the full-strength correlation energy per electron and of its potential part, omitting their common factor z³/α².
-/

open Real

namespace CouplingConstantScalingAndTheCorrelation

/-- The Coulomb factor v(q)/vol equals lam times the same factor at wave number q/lam in the volume lam³·vol. -/
theorem coulomb_term_under_length_scaling (lam q vol : ℝ) (hlam : 0 < lam) (hq : 0 < q) (hvol : 0 < vol) :
    4 * π / q ^ 2 / vol = lam * 4 * π / (q / lam) ^ 2 / (lam ^ 3 * vol) := by
  field_simp

/-- The factor 2ω/(u² + ω²)/vol of the Lehmann sum for the density response, with excitation energy ω = lam²·om, equals lam times the same factor with excitation energy om, frequency u/lam² and volume lam³·vol. -/
theorem lehmann_factor_under_length_scaling (lam u om vol : ℝ) (hlam : 0 < lam) (hu : 0 < u) (hom : 0 < om) (hvol : 0 < vol) :
    2 * (lam ^ 2 * om) / (u ^ 2 + (lam ^ 2 * om) ^ 2) / vol = lam * 2 * om / ((u / lam ^ 2) ^ 2 + om ^ 2) / (lam ^ 3 * vol) := by
  field_simp

/-- With u = 2kk²·z·w and the particle–hole energy Δ = 2kk²·z·(s + z), the contribution per unit s of a slice of the Fermi sphere to χ₀, −2/(2π)³·π·kk³·(1 − s²)·2Δ/(u² + Δ²), equals −(kk/π²)·(1/(4z))·(1 − s²)(s + z)/((s + z)² + w²). -/
theorem fermi_sphere_slice_in_reduced_variables (kk z w s : ℝ) (hkk : 0 < kk) (hz : 0 < z) (hw : 0 < w)
    (hne : (2 * kk ^ 2 * z * w) ^ 2 + (2 * kk ^ 2 * z * (s + z)) ^ 2 ≠ 0)
    (hne1 : (s + z) ^ 2 + w ^ 2 ≠ 0) :
    (-2) / (2 * π) ^ 3 * π * kk ^ 3 * (1 - s ^ 2) * 2 * (2 * kk ^ 2 * z * (s + z)) / ((2 * kk ^ 2 * z * w) ^ 2 + (2 * kk ^ 2 * z * (s + z)) ^ 2) = (-kk) / π ^ 2 / (4 * z) * (1 - s ^ 2) * (s + z) / ((s + z) ^ 2 + w ^ 2) := by
  field_simp
  ring

/-- For positive z, w and t, the integrand (1 − (t − z)²)·t/(t² + w²) in the Lindhard function splits into the polynomial 2z − t and the remainder ((1 − z² + w²)·t − 2z·w²)/(t² + w²). -/
theorem lindhard_integrand_polynomial_division (z w t : ℝ) (hz : 0 < z) (hw : 0 < w) (ht : 0 < t) :
    (1 - (t - z) ^ 2) * t / (t ^ 2 + w ^ 2) = 2 * z - t + ((1 - z ^ 2 + w ^ 2) * t - 2 * z * w ^ 2) / (t ^ 2 + w ^ 2) := by
  field_simp
  ring

/-- The factor kk/π² of −χ₀, multiplied by du/dw = 2kk²·z and divided by πn, equals 6z/π. This is the prefactor of the integral of g over w in the free structure factor. -/
theorem free_structure_factor_prefactor (kk z : ℝ) (hkk : 0 < kk) (hz : 0 < z) :
    kk / π ^ 2 * 2 * kk ^ 2 * z / (π * kk ^ 3 / (3 * π ^ 2)) = 6 * z / π := by
  field_simp
  ring

/-- The local-field factor −f/v(q) of the adiabatic local-density exchange kernel, taken as f = −π/kk², equals z² at q = 2kk·z. -/
theorem local_density_exchange_local_field_factor_eq_z_sq (kk z : ℝ) (hkk : 0 < kk) (hz : 0 < z) :
    π / kk ^ 2 / (4 * π / (2 * kk * z) ^ 2) = z ^ 2 := by
  field_simp
  ring

/-- With q = 2kk·z and u = 2kk²·z·w, the weight (1/(2πn))·4πq²/(2π)³ of the correlation-energy integral, multiplied by dq/dz and by ∂u/∂w at fixed z, equals 12kk²·z³/π. -/
theorem correlation_energy_measure_in_reduced_variables (kk z w : ℝ) (hkk : 0 < kk) (hz : 0 < z) (hw : 0 < w) :
    1 / (2 * π * kk ^ 3 / (3 * π ^ 2)) * 4 * π * (2 * kk * z) ^ 2 / (2 * π) ^ 3 * deriv (fun z ↦ 2 * kk * z) z * deriv (fun w ↦ 2 * kk ^ 2 * z * w) w = 12 * kk ^ 2 * z ^ 3 / π := by
  have hder1 : HasDerivAt (fun z ↦ 2 * kk * z) _ z :=
    (hasDerivAt_id' _).const_mul (2 * kk)
  have hder2 : HasDerivAt (fun w ↦ 2 * kk ^ 2 * z * w) _ w :=
    (hasDerivAt_id' _).const_mul (2 * kk ^ 2 * z)
  rw [hder1.deriv, hder2.deriv]
  field_simp
  ring

/-- The expression for uint, taken at the radius lam·r and multiplied by lam, equals −(12/(πr²))·lam·(b·r)²/(1 + lam·b·r). Apart from the factor z³/α², this is the RPA integrand of the change per electron in the ground-state average ⟨W⟩ from coupling 0 to coupling lam, where W does not include the factor lam. -/
theorem rpa_coupling_constant_integrand_from_scaled_radius (lam r b : ℝ) (hlam : 0 < lam) (hr : 0 < r) (hb : 0 < b) :
    lam * ((-12) / (π * (lam * r) ^ 2) * (b * (lam * r)) ^ 2 / (1 + b * (lam * r))) = (-12) / (π * r ^ 2) * lam * (b * r) ^ 2 / (1 + lam * b * r) := by
  field_simp

/-- For the RPA correlation integrand eint = (12/(πr²))·(ln(1 + b·r) − b·r), the quantity (1/r)·d(r²·eint)/dr at fixed b equals the potential integrand uint = −(12/(πr²))·(b·r)²/(1 + b·r). -/
theorem rpa_potential_integrand_from_radius_derivative (r b uint : ℝ) (hr : 0 < r) (hb : 0 < b)
    (euint : uint = (-12) / (π * r ^ 2) * (b * r) ^ 2 / (1 + b * r)) :
    deriv (fun r ↦ r ^ 2 * (12 / (π * r ^ 2) * (log (1 + b * r) - b * r))) r / r = uint := by
  subst euint
  have hder : HasDerivAt (fun r ↦ r ^ 2 * (12 / (π * r ^ 2) * (log (1 + b * r) - b * r))) _ r :=
    ((hasDerivAt_id' _).fun_pow 2).fun_mul (((hasDerivAt_const _ 12).fun_div (((hasDerivAt_id' _).fun_pow 2).const_mul π) (by positivity)).fun_mul (((((hasDerivAt_id' _).const_mul b).const_add 1).log (by positivity)).fun_sub ((hasDerivAt_id' _).const_mul b)))
  rw [hder.deriv]
  field_simp
  ring

/-- At fixed b, −d(r·eint)/dr equals eint − uint, the corresponding RPA integrand of the kinetic part of the correlation energy. -/
theorem rpa_kinetic_integrand_from_radius_derivative (r b eint uint : ℝ) (hr : 0 < r) (hb : 0 < b)
    (eeint : eint = 12 / (π * r ^ 2) * (log (1 + b * r) - b * r))
    (euint : uint = (-12) / (π * r ^ 2) * (b * r) ^ 2 / (1 + b * r)) :
    -deriv (fun r ↦ r * (12 / (π * r ^ 2) * (log (1 + b * r) - b * r))) r = eint - uint := by
  subst euint eeint
  have hder : HasDerivAt (fun r ↦ r * (12 / (π * r ^ 2) * (log (1 + b * r) - b * r))) _ r :=
    (hasDerivAt_id' _).fun_mul (((hasDerivAt_const _ 12).fun_div (((hasDerivAt_id' _).fun_pow 2).const_mul π) (by positivity)).fun_mul (((((hasDerivAt_id' _).const_mul b).const_add 1).log (by positivity)).fun_sub ((hasDerivAt_id' _).const_mul b)))
  rw [hder.deriv]
  field_simp
  ring

/-- With b = 1/(π·kk), the product of b²/z, 1/(3z(z − 1)) and π/(6z) equals πb²/(18z³(z − 1)). For z > 1, these three factors are the coefficient of g² in z³·(vχ₀)², an upper bound on g, and the integral of g over w; the theorem states only the value of their product. -/
theorem rpa_large_wave_number_bound_product (z b : ℝ) (hz : 0 < z) (hb : 0 < b) (hne : 3 * z * (z - 1) ≠ 0)
    (hne1 : 18 * z ^ 3 * (z - 1) ≠ 0) :
    b ^ 2 / z * (1 / (3 * z * (z - 1))) * (π / (6 * z)) = π * b ^ 2 / (18 * z ^ 3 * (z - 1)) := by
  field_simp
  ring

end CouplingConstantScalingAndTheCorrelation
